import Mathlib

/-!
# Local-field factor of a dense medium and its frequency dependence

Molecules in a dense medium are treated as point dipoles, on cubic sites or in an isotropic fluid. Each is driven by the local field E + P/(3ε₀), where E is the macroscopic field, P the polarization and ε₀ the vacuum permittivity. The response is linear, P = NαE_loc, with N molecules per volume, polarizability α and local field E_loc. The local-field factor is E_loc/E.

c1, c2 and c3 are the Cartesian coordinates of a neighbouring dipole relative to the molecule at the origin. x is the dimensionless density Nα/(3ε₀). Where u appears, α follows an undamped oscillator model, α = α₀/(1 − u²), with u the frequency divided by the molecular resonance frequency; x is then the static value Nα₀/(3ε₀). f0 is the static local-field factor and fu the one at u.
-/

open Real

namespace LocalFieldFactorOfADense

/-- With r² = c1² + c2² + c3², the dipole-sum numerators 3c1² − r² and 3c2² − r² add up to minus the third one, 3c3² − r². -/
theorem dipole_field_numerators_two_axes_eq_neg_third (c1 c2 c3 : ℝ) (hc1 : 0 < c1) (hc2 : 0 < c2) (hc3 : 0 < c3) :
    2 * c1 ^ 2 - c2 ^ 2 - c3 ^ 2 + (2 * c2 ^ 2 - c3 ^ 2 - c1 ^ 2) = -(2 * c3 ^ 2 - c1 ^ 2 - c2 ^ 2) := by
  ring

/-- If the relative permittivity is ε = (1 + 2x)/(1 − x), then (ε + 2)/3 equals the local-field factor 1/(1 − x). -/
theorem local_field_factor_from_permittivity (x : ℝ) (hx : 0 < x) (hne : 1 - x ≠ 0) :
    ((1 + 2 * x) / (1 - x) + 2) / 3 = 1 / (1 - x) := by
  field_simp
  ring

/-- For the oscillator model, the local-field factor 1/(1 − x/(1 − u²)) equals f0(1 − u²)/(1 − f0u²), its form in terms of the static factor f0. -/
theorem oscillator_local_field_factor_eq_static_form (x u f0 fu : ℝ) (hx : 0 < x) (hu : 0 < u) (hne : 1 - x ≠ 0) (hne1 : 1 - f0 * u ^ 2 ≠ 0)
    (hne2 : 1 - x / (1 - u ^ 2) ≠ 0) (hne3 : 1 - u ^ 2 ≠ 0) (ef0 : f0 = 1 / (1 - x))
    (efu : fu = f0 * (1 - u ^ 2) / (1 - f0 * u ^ 2)) :
    1 / (1 - x / (1 - u ^ 2)) = fu := by
  subst efu ef0
  field_simp
  ring

/-- Away from u = 1, the local-field factor fu times the molecular resonance factor 1/(1 − u²) equals f0/(1 − f0u²). -/
theorem local_field_factor_mul_molecular_resonance_factor (x u f0 fu : ℝ) (hx : 0 < x) (hu : 0 < u) (hne : 1 - x ≠ 0) (hne1 : 1 - f0 * u ^ 2 ≠ 0)
    (hne2 : 1 - u ^ 2 ≠ 0) (ef0 : f0 = 1 / (1 - x))
    (efu : fu = f0 * (1 - u ^ 2) / (1 - f0 * u ^ 2)) :
    fu / (1 - u ^ 2) = f0 / (1 - f0 * u ^ 2) := by
  subst efu ef0
  field_simp

end LocalFieldFactorOfADense
